import Mathlib

/-!
# Steady vacancy pile-up at a blocking end with distributed sinks

A current drives vacancies with drift speed u > 0 toward the blocking end of a semi-infinite path; x is the distance from that end. The vacancies form a dilute ideal solution with constant diffusivity D. Uniform sinks relax their concentration c toward the equilibrium value c0 with lifetime tau. The flux along +x is −D·dc/dx − u·c.

With Q = √(u² + 4D/tau), steady solutions for c − c0 combine exp(−k1·x) and exp(k2·x), where k1 = (Q + u)/(2D) and k2 = (Q − u)/(2D). Boundedness and zero flux at the end select the steady concentration cs = c0·(1 + amp·exp(−k1·x)), where amp = 2u/(Q − u) is the relative excess concentration at the end. Js is the flux of this profile at x. The theorems take these expressions as given.
-/

open Real

namespace SteadyVacancyPileUpAtA

/-- The spatial decay constant k1 exceeds the spatial growth constant k2 by u/D, the drift speed divided by the diffusivity. -/
theorem decay_minus_growth_constant_eq_drift_over_diffusivity (u D tau Q k1 k2 : ℝ) (hu : 0 < u) (hD : 0 < D) (htau : 0 < tau)
    (eQ : Q = √(u ^ 2 + 4 * D / tau)) (ek1 : k1 = (Q + u) / (2 * D))
    (ek2 : k2 = (Q - u) / (2 * D)) :
    k1 - k2 = u / D := by
  subst ek2 ek1 eQ
  ring

/-- The relative vacancy excess at the blocking end, amp = 2u/(Q − u), equals u/(D·k2). -/
theorem relative_end_excess_in_terms_of_growth_constant (u D tau Q amp k2 : ℝ) (hu : 0 < u) (hD : 0 < D) (htau : 0 < tau) (hne : Q - u ≠ 0)
    (hne1 : D * k2 ≠ 0) (eQ : Q = √(u ^ 2 + 4 * D / tau)) (eamp : amp = 2 * u / (Q - u))
    (ek2 : k2 = (Q - u) / (2 * D)) :
    amp = u / (D * k2) := by
  subst ek2 eamp eQ
  field_simp

/-- At a distance x > 0 from the end, the diffusion and drift fluxes of the steady profile add up to Js = −u·c0·(1 − exp(−k1·x)). -/
theorem vacancy_flux_of_steady_profile (x u D tau c0 Q amp k1 cs Js : ℝ) (hx : 0 < x) (hu : 0 < u) (hD : 0 < D) (htau : 0 < tau)
    (hc0 : 0 < c0) (hne : Q - u ≠ 0) (hne1 : √(u ^ 2 + 4 * D / tau) - u ≠ 0)
    (eQ : Q = √(u ^ 2 + 4 * D / tau)) (eamp : amp = 2 * u / (Q - u))
    (ek1 : k1 = (Q + u) / (2 * D)) (ecs : cs = c0 * (1 + amp * exp ((-k1) * x)))
    (eJs : Js = (-D) * deriv (fun x ↦ c0 * (1 + 2 * u / (√(u ^ 2 + 4 * D / tau) - u) * exp ((-((√(u ^ 2 + 4 * D / tau) + u) / (2 * D))) * x))) x - u * cs) :
    Js = (-u) * c0 * (1 - exp ((-k1) * x)) := by
  subst eJs ecs ek1 eamp eQ
  have hder : HasDerivAt (fun x ↦ c0 * (1 + 2 * u / (√(u ^ 2 + 4 * D / tau) - u) * exp ((-((√(u ^ 2 + 4 * D / tau) + u) / (2 * D))) * x))) _ x :=
    ((((hasDerivAt_id' _).const_mul (-((√(u ^ 2 + 4 * D / tau) + u) / (2 * D)))).exp.const_mul (2 * u / (√(u ^ 2 + 4 * D / tau) - u))).const_add 1).const_mul c0
  rw [hder.deriv]
  grind

/-- The combination 2·k1 − u/D, which is the spatial decay constant of the squared steady excess weighted by exp(u·x/D), equals Q/D. -/
theorem decay_constant_of_weighted_squared_excess (u D tau Q k1 : ℝ) (hu : 0 < u) (hD : 0 < D) (htau : 0 < tau)
    (eQ : Q = √(u ^ 2 + 4 * D / tau)) (ek1 : k1 = (Q + u) / (2 * D)) :
    2 * k1 - u / D = Q / D := by
  subst ek1 eQ
  ring

end SteadyVacancyPileUpAtA
